import Mathlib

/-!
# Residual of a wavy wafer distortion after offset and slope correction

A wafer has a sinusoidal displacement error of amplitude A and period Λ along x. It is exposed in fields of width W, each corrected by its own offset and slope, fitted by least squares with equal weight across the field.

Here k = πW/Λ > 0, t is the position from the field centre divided by W/2, and th is the phase of the wave at the field centre. sj0 and sj1 are the spherical Bessel functions j₀(k) and j₁(k). fE and fO are the mean-square residuals, divided by A², of a field centred on a crest and on a node. frac is the mean square after correction divided by that before, each averaged over a uniform phase. gE, gO and g are expressions for fE, fO and frac multiplied by k², k⁴ and k⁴.
-/

open Real

namespace ResidualOfAWavyWaferDistortion

/-- The mean-square residual of a crest-centred field, in units of A² and multiplied by k², equals k²/2 + k sin(2k)/4 − sin² k. -/
theorem crest_residual_times_k_sq (k sj0 fE gE : ℝ) (hk : 0 < k) (esj0 : sj0 = sin k / k)
    (efE : fE = (1 + sin (2 * k) / (2 * k)) / 2 - sj0 ^ 2)
    (egE : gE = k ^ 2 / 2 + k * sin (2 * k) / 4 - (sin k) ^ 2) :
    gE = k ^ 2 * fE := by
  subst egE efE esj0
  field_simp
  ring

/-- The mean-square residual of a node-centred field, in units of A² and multiplied by k⁴, equals k⁴/2 − k³ sin(2k)/4 − 3(sin k − k cos k)². -/
theorem node_residual_times_k_pow_four (k sj1 fO gO : ℝ) (hk : 0 < k) (esj1 : sj1 = sin k / k ^ 2 - cos k / k)
    (efO : fO = (1 - sin (2 * k) / (2 * k)) / 2 - 3 * sj1 ^ 2)
    (egO : gO = k ^ 4 / 2 - k ^ 3 * sin (2 * k) / 4 - 3 * (sin k - k * cos k) ^ 2) :
    gO = k ^ 4 * fO := by
  subst egO efO esj1
  field_simp
  ring

/-- The crest-centred and node-centred residuals, each in units of A², add up to the residual variance fraction 1 − j₀(k)² − 3j₁(k)². -/
theorem crest_add_node_residual_eq_variance_fraction (k sj0 fE sj1 fO frac : ℝ) (hk : 0 < k) (esj0 : sj0 = sin k / k)
    (efE : fE = (1 + sin (2 * k) / (2 * k)) / 2 - sj0 ^ 2)
    (esj1 : sj1 = sin k / k ^ 2 - cos k / k)
    (efO : fO = (1 - sin (2 * k) / (2 * k)) / 2 - 3 * sj1 ^ 2)
    (efrac : frac = 1 - sj0 ^ 2 - 3 * sj1 ^ 2) :
    fE + fO = frac := by
  subst efrac efO esj1 efE esj0
  ring

/-- The residual variance fraction multiplied by k⁴ equals k⁴ − k² sin² k − 3(sin k − k cos k)². -/
theorem variance_fraction_times_k_pow_four (k sj0 sj1 frac g : ℝ) (hk : 0 < k) (esj0 : sj0 = sin k / k)
    (esj1 : sj1 = sin k / k ^ 2 - cos k / k) (efrac : frac = 1 - sj0 ^ 2 - 3 * sj1 ^ 2)
    (eg : g = k ^ 4 - k ^ 2 * (sin k) ^ 2 - 3 * (sin k - k * cos k) ^ 2) :
    g = k ^ 4 * frac := by
  subst eg efrac esj1 esj0
  field_simp

/-- The spherical Bessel function j₁(k) is minus the derivative of j₀(k) = sin k / k with respect to k. -/
theorem neg_deriv_j0_eq_j1 (k sj1 : ℝ) (hk : 0 < k) (esj1 : sj1 = sin k / k ^ 2 - cos k / k) :
    -deriv (fun k ↦ sin k / k) k = sj1 := by
  subst esj1
  have hder : HasDerivAt (fun k ↦ sin k / k) _ k :=
    (hasDerivAt_id' _).sin.fun_div (hasDerivAt_id' _) (by positivity)
  rw [hder.deriv]
  field_simp
  ring

/-- The displacement wave cos(k t + th)/k has the gradient −sin(k t + th) with respect to the scaled position t. -/
theorem deriv_displacement_wave (k t th : ℝ) (hk : 0 < k) :
    deriv (fun t ↦ cos (k * t + th) / k) t = -sin (k * t + th) := by
  have hder : HasDerivAt (fun t ↦ cos (k * t + th) / k) _ t :=
    (((hasDerivAt_id' _).const_mul k).add_const th).cos.div_const k
  rw [hder.deriv]
  field_simp

end ResidualOfAWavyWaferDistortion
